import Mathlib

/-!
# Wave-vector components in glancing-angle electron diffraction

A parallel, monoenergetic electron beam meets a flat surface at a glancing angle and is scattered without change of wave number. k is the wave number, 2π divided by the wavelength. t is the glancing angle of the exit direction, measured from the surface. p is the azimuth of the exit direction, measured in the surface from the plane of incidence.

In the plane of incidence, k · cos t is the component of the exit wave vector along the surface direction of the beam. If the beam arrives at the same glancing angle t and exits at azimuth p, the wave-vector transfer along that direction is k · (cos t · cos p − cos t).
-/

open Real

namespace WaveVectorComponentsInGlancingAngle

/-- In the plane of incidence, the derivative of the exit wave vector's component along the beam direction on the surface with respect to the glancing exit angle t is −k · sin t. -/
theorem deriv_exit_wave_vector_along_beam (k t : ℝ) (hk : 0 < k) (ht : 0 < t) :
    deriv (fun t ↦ k * cos t) t = (-k) * sin t := by
  have hder : HasDerivAt (fun t ↦ k * cos t) _ t :=
    (hasDerivAt_id' _).cos.const_mul k
  rw [hder.deriv]
  ring

/-- With equal and fixed glancing angles of incidence and exit, the derivative of the wave-vector transfer along the beam direction on the surface with respect to the azimuth p is zero at p = 0. -/
theorem wave_vector_transfer_along_beam_stationary_at_zero_azimuth (k t : ℝ) (hk : 0 < k) (ht : 0 < t) :
    deriv (fun p ↦ k * (cos t * cos p - cos t)) 0 = 0 := by
  have hder : HasDerivAt (fun p ↦ k * (cos t * cos p - cos t)) _ 0 :=
    (((hasDerivAt_id' _).cos.const_mul (cos t)).sub_const (cos t)).const_mul k
  rw [hder.deriv]
  norm_num

end WaveVectorComponentsInGlancingAngle
